import Mathlib

/-!
# Leading curvature correction to the coupling efficiency of a tilting mirror

A Gaussian beam of wavelength λ and radius w (where the intensity is e⁻² of its axial value) meets a shallow spherical mirror of radius of curvature R at normal incidence. The mirror intercepts the whole beam and is tilted by a small angle θ. The receiving mode is the one into which a flat mirror at rest reflects the beam. With B = (πw²/(λR))² and P = (2πwθ/λ)², the coupling efficiency is exp(−P/(1 + B))/(1 + B).

For classical thermal tilt about zero mean at temperature T, on a linear torsional spring of stiffness κ, the mean efficiency is 1/√((1 + B)(1 + B + S)), with S = 8π²w²k_BT/(λ²κ). A flat mirror has B = 0.
-/

open Real

namespace LeadingCurvatureCorrectionToTheCoupling

/-- At a fixed nonzero tilt, the derivative of the coupling efficiency with respect to B, taken at the flat mirror (B = 0), is −(1 − P)·exp(−P). -/
theorem deriv_fixed_tilt_efficiency_in_squared_curvature_at_flat (P : ℝ) (hP : 0 < P) :
    deriv (fun B ↦ exp ((-P) / (1 + B)) / (1 + B)) 0 = (-(1 - P)) * exp (-P) := by
  have hder : HasDerivAt (fun B ↦ exp ((-P) / (1 + B)) / (1 + B)) _ 0 :=
    ((hasDerivAt_const _ (-P)).fun_div ((hasDerivAt_id' _).const_add 1) (by positivity)).exp.fun_div ((hasDerivAt_id' _).const_add 1) (by positivity)
  rw [hder.deriv]
  ring

/-- For S > 0, the derivative of the thermal mean of the coupling efficiency with respect to B, taken at the flat mirror (B = 0), is −(2 + S)/(2(√(1 + S))³). -/
theorem deriv_thermal_mean_efficiency_in_squared_curvature_at_flat (S : ℝ) (hS : 0 < S) (hne : √((1 + 0) * (1 + 0 + S)) ≠ 0) :
    deriv (fun B ↦ 1 / √((1 + B) * (1 + B + S))) 0 = (-(2 + S)) / (2 * (√(1 + S)) ^ 3) := by
  have hder : HasDerivAt (fun B ↦ 1 / √((1 + B) * (1 + B + S))) _ 0 :=
    (hasDerivAt_const _ 1).fun_div ((((hasDerivAt_id' _).const_add 1).fun_mul (((hasDerivAt_id' _).const_add 1).add_const S)).sqrt (by positivity)) (by positivity)
  rw [hder.deriv]
  ring

end LeadingCurvatureCorrectionToTheCoupling
